import Mathlib

/-!
# Potential flow on the upstream axis of a spherical droplet

A droplet is modelled as a rigid sphere of radius R in steady potential flow of speed U. The variable r is the distance from its centre in units of R. The velocity potential is taken as Φ = UR(r + 1/(2r²)) cos θ, with θ measured from the downstream direction. On the upstream axis, x is the distance from the droplet surface and y = x/R, so r = 1 + y. The variable uy is the inward gas speed u there in units of U; the second theorem assumes uy = 1 − 1/(1 + y)³. The linear stagnation-point field ax, with a = 3U/R the slope of u at the surface, equals 3y in units of U.
-/

open Real

namespace PotentialFlowOnTheUpstreamAxis

/-- For r > 0, the radial factor r + 1/(2r²) of the velocity potential has derivative 1 − 1/r³ with respect to r. -/
theorem deriv_radial_factor_of_potential (r : ℝ) (hr : 0 < r) :
    deriv (fun r ↦ r + 1 / (2 * r ^ 2)) r = 1 - 1 / r ^ 3 := by
  have hder : HasDerivAt (fun r ↦ r + 1 / (2 * r ^ 2)) _ r :=
    (hasDerivAt_id' _).fun_add ((hasDerivAt_const _ 1).fun_div (((hasDerivAt_id' _).fun_pow 2).const_mul 2) (by positivity))
  rw [hder.deriv]
  field_simp
  ring

/-- At a scaled distance y > 0 from the surface, the linear stagnation-point speed 3y minus the inward gas speed uy = 1 − 1/(1 + y)³ equals y²(6 + 8y + 3y²)/(1 + y)³. -/
theorem linear_field_minus_axial_gas_speed (y uy : ℝ) (hy : 0 < y) (euy : uy = 1 - 1 / (1 + y) ^ 3) :
    3 * y - uy = y ^ 2 * (6 + 8 * y + 3 * y ^ 2) / (1 + y) ^ 3 := by
  subst euy
  field_simp
  ring

end PotentialFlowOnTheUpstreamAxis
